import Mathlib

/-!
# Logarithmic growth of immersion palladium on copper

Palladium deposits on copper by Cu + Pd²⁺ → Cu²⁺ + Pd. At constant temperature and solution composition, the growth rate is assumed proportional to the exposed Cu fraction exp(−y), where y = h/g, h is the mean deposit thickness and g is the thickness over which this fraction falls by a factor e. With va the rate on bare Cu at bulk ion concentration and t the time, dh/dt = va·exp(−y) and h(0) = 0 give h = g·log(1 + va·t/g), log being the natural logarithm. Comments abbreviate x = va·t/g.

For finite ion supply, the reaction is first order in the surface concentration cₛ, and ions diffuse quasi-steadily across a layer of thickness δ from bulk concentration c. The diffusion-limited growth rate is vd = Vₘ·D·c/δ, with Vₘ the deposit's molar volume and D the diffusion coefficient. All variables are positive.
-/

open Real

namespace LogarithmicGrowthOfImmersionPalladiumOn

/-- The time derivative of the thickness h = g·log(1 + va·t/g) is g/(t + g/va). -/
theorem growth_rate_of_logarithmic_thickness (t va g : ℝ) (ht : 0 < t) (hva : 0 < va) (hg : 0 < g) :
    deriv (fun t ↦ g * log (1 + va * t / g)) t = g / (t + g / va) := by
  have hder : HasDerivAt (fun t ↦ g * log (1 + va * t / g)) _ t :=
    (((((hasDerivAt_id' _).const_mul va).div_const g).const_add 1).log (by positivity)).const_mul g
  rw [hder.deriv]
  field_simp
  ring

/-- The local exponent of the thickness h = g·log(1 + x) with respect to time, (t/h)·∂h/∂t, equals x/((1 + x)·log(1 + x)). -/
theorem thickness_sensitivity_to_time (t va g : ℝ) (ht : 0 < t) (hva : 0 < va) (hg : 0 < g)
    (hne : g * log (1 + va * t / g) ≠ 0) (hne1 : (1 + va * t / g) * log (1 + va * t / g) ≠ 0) :
    t * deriv (fun t ↦ g * log (1 + va * t / g)) t / (g * log (1 + va * t / g)) = va * t / g / ((1 + va * t / g) * log (1 + va * t / g)) := by
  have hder : HasDerivAt (fun t ↦ g * log (1 + va * t / g)) _ t :=
    (((((hasDerivAt_id' _).const_mul va).div_const g).const_add 1).log (by positivity)).const_mul g
  rw [hder.deriv]
  field_simp

/-- The local exponent of the thickness h = g·log(1 + x) with respect to the initial rate, (va/h)·∂h/∂va, equals x/((1 + x)·log(1 + x)). -/
theorem thickness_sensitivity_to_initial_rate (t va g : ℝ) (ht : 0 < t) (hva : 0 < va) (hg : 0 < g)
    (hne : g * log (1 + va * t / g) ≠ 0) (hne1 : (1 + va * t / g) * log (1 + va * t / g) ≠ 0) :
    va * deriv (fun va ↦ g * log (1 + va * t / g)) va / (g * log (1 + va * t / g)) = va * t / g / ((1 + va * t / g) * log (1 + va * t / g)) := by
  have hder : HasDerivAt (fun va ↦ g * log (1 + va * t / g)) _ va :=
    (((((hasDerivAt_id' _).mul_const t).div_const g).const_add 1).log (by positivity)).const_mul g
  rw [hder.deriv]
  field_simp

/-- The local exponent of the thickness h = g·log(1 + x) with respect to the length g, (g/h)·∂h/∂g at fixed va and t, equals 1 − x/((1 + x)·log(1 + x)). -/
theorem thickness_sensitivity_to_coverage_length (t va g : ℝ) (ht : 0 < t) (hva : 0 < va) (hg : 0 < g)
    (hne : g * log (1 + va * t / g) ≠ 0) (hne1 : (1 + va * t / g) * log (1 + va * t / g) ≠ 0) :
    g * deriv (fun g ↦ g * log (1 + va * t / g)) g / (g * log (1 + va * t / g)) = 1 - va * t / g / ((1 + va * t / g) * log (1 + va * t / g)) := by
  have hder : HasDerivAt (fun g ↦ g * log (1 + va * t / g)) _ g :=
    (hasDerivAt_id' _).fun_mul ((((hasDerivAt_const _ (va * t)).fun_div (hasDerivAt_id' _) (by positivity)).const_add 1).log (by positivity))
  rw [hder.deriv]
  grind

/-- At the concentration ratio cₛ/c = vd/(vd + va·exp(−y)), the growth rate from the surface reaction, va·exp(−y)·cₛ/c, equals the rate supplied by diffusion, vd·(1 − cₛ/c). -/
theorem surface_reaction_balances_diffusive_supply (y va vd : ℝ) (hy : 0 < y) (hva : 0 < va) (hvd : 0 < vd) :
    va * exp (-y) * vd / (vd + va * exp (-y)) = vd * (1 - vd / (vd + va * exp (-y))) := by
  field_simp
  ring

/-- The reciprocal of the growth rate with finite ion supply, va·exp(−y)·vd/(vd + va·exp(−y)), is the sum of the surface term exp(y)/va and the transport term 1/vd. -/
theorem reciprocal_rate_is_sum_of_surface_and_transport_terms (y va vd : ℝ) (hy : 0 < y) (hva : 0 < va) (hvd : 0 < vd) :
    1 / (va * exp (-y) * vd / (vd + va * exp (-y))) = exp y / va + 1 / vd := by
  simp only [Real.exp_add, Real.exp_sub, Real.exp_neg]
  field_simp

end LogarithmicGrowthOfImmersionPalladiumOn
